import Mathlib

/-!
# Pair breaking by classical magnetic impurities beyond the Born approximation

A weak-coupling, isotropic singlet superconductor has a wide symmetric band with constant density of states N₀ per spin and formula unit. A fraction x of sites carries static classical spins with independent, isotropic directions n and exchange energy U n·σ (σ: Pauli matrices), without potential scattering or applied field. Repeated scattering from one impurity is summed fully, and averages are taken to first order in x.

The variable v = πN₀U, taken positive, is the dimensionless impurity strength. The pair-breaking energy in the Abrikosov–Gor'kov equation is Γ = Γ₁ + Γ₂, with the self-energy part Γ₁ = xUv/(1+v²) and the pair-vertex part Γ₂ = xUv(1−v²)/(1+v²)². These expressions are taken as given. The Born value is Γ_B = 2xUv = 2πxN₀U², and the first correction multiplies it by 1−2v². The theorems are algebraic identities for Γ/(xU) and Γ/Γ_B.
-/

open Real

namespace PairBreakingByClassicalMagneticImpurities

/-- In units of xU, the self-energy part v/(1+v²) and the pair-vertex part v(1−v²)/(1+v²)² add up to the pair-breaking energy 2v/(1+v²)². -/
theorem self_energy_and_vertex_parts_sum_to_pair_breaking (v : ℝ) (hv : 0 < v) :
    v / (1 + v ^ 2) + v * (1 - v ^ 2) / (1 + v ^ 2) ^ 2 = 2 * v / (1 + v ^ 2) ^ 2 := by
  field_simp
  ring

/-- The full ratio Γ/Γ_B = 1/(1+v²)² minus its first-correction approximation 1−2v² equals v⁴(3+2v²)/(1+v²)². -/
theorem pair_breaking_ratio_remainder_after_first_correction (v : ℝ) (hv : 0 < v) :
    1 / (1 + v ^ 2) ^ 2 - (1 - 2 * v ^ 2) = v ^ 4 * (3 + 2 * v ^ 2) / (1 + v ^ 2) ^ 2 := by
  field_simp
  ring

end PairBreakingByClassicalMagneticImpurities
